import Mathlib

/-!
# Boundary stress profile and biaxial modulus of a creeping columnar film

A columnar film of thickness H creeps by diffusion along vertical grain boundaries (width δ, diffusivity D_b) opening at uniform speed v. At depth z the boundary stress is σ(z) = A(LH + Hz − z²/2), with A = vkT/(δD_bΩ), Ω the atomic volume and kT the thermal energy. The downward flux is (δD_b/kT)·dσ/dz; at the boundary's surface mouth it equals κσ(0)/kT. The mouth coefficient κ defines the length L = δD_b/κ.

The film is cubic and (111)-textured, with positive elastic constants a = C₁₁, b = C₁₂, g = C₄₄, and bs = a + 2b. Per unit equal-biaxial in-plane strain, the normal strain is taken as en = (4g − 2bs)/(bs + 4g), and the diagonal and off-diagonal stress components in the cubic axes as sd = bs(2 + en)/3 and so = 2g(en − 1)/3.
-/

open Real

namespace BoundaryStressProfileAndBiaxialModulus

/-- At the free surface the stress profile satisfies the mouth condition σ(0) = L·dσ/dz, with the derivative taken at z = 0. -/
theorem stress_profile_satisfies_mouth_condition (H L A : ℝ) (hH : 0 < H) (hL : 0 < L) (hA : 0 < A) :
    A * (L * H + H * 0 - 0 ^ 2 / 2) = L * deriv (fun z ↦ A * (L * H + H * z - z ^ 2 / 2)) 0 := by
  have hder : HasDerivAt (fun z ↦ A * (L * H + H * z - z ^ 2 / 2)) _ 0 :=
    ((((hasDerivAt_id' _).const_mul H).const_add (L * H)).fun_sub (((hasDerivAt_id' _).fun_pow 2).div_const 2)).const_mul A
  rw [hder.deriv]
  ring

/-- The gradient dσ/dz of the stress profile vanishes at z = H, which is the condition of no flux through the base. -/
theorem stress_gradient_vanishes_at_base (H L A : ℝ) (hH : 0 < H) (hL : 0 < L) (hA : 0 < A) :
    deriv (fun z ↦ A * (L * H + H * z - z ^ 2 / 2)) H = 0 := by
  have hder : HasDerivAt (fun z ↦ A * (L * H + H * z - z ^ 2 / 2)) _ H :=
    ((((hasDerivAt_id' _).const_mul H).const_add (L * H)).fun_sub (((hasDerivAt_id' _).fun_pow 2).div_const 2)).const_mul A
  rw [hder.deriv]
  ring

/-- With the given normal strain en, the stress normal to the (111) plane, sd + 2so, is zero. -/
theorem stress_normal_to_111_film_vanishes (a b g bs en sd so : ℝ) (ha : 0 < a) (hb : 0 < b) (hg : 0 < g) (ebs : bs = a + 2 * b)
    (een : en = (4 * g - 2 * bs) / (bs + 4 * g)) (esd : sd = bs * (2 + en) / 3)
    (eso : so = 2 * g * (en - 1) / 3) :
    sd + 2 * so = 0 := by
  subst eso esd een ebs
  field_simp
  ring

/-- With the given normal strain en, the in-plane stress per unit in-plane strain, sd − so, equals 6C₄₄(C₁₁ + 2C₁₂)/(C₁₁ + 2C₁₂ + 4C₄₄). This is the biaxial modulus of the (111) film. -/
theorem biaxial_modulus_of_111_film (a b g bs en sd so : ℝ) (ha : 0 < a) (hb : 0 < b) (hg : 0 < g) (ebs : bs = a + 2 * b)
    (een : en = (4 * g - 2 * bs) / (bs + 4 * g)) (esd : sd = bs * (2 + en) / 3)
    (eso : so = 2 * g * (en - 1) / 3) :
    sd - so = 6 * g * bs / (bs + 4 * g) := by
  subst eso esd een ebs
  field_simp
  ring

end BoundaryStressProfileAndBiaxialModulus
